import Mathlib

/-!
# Second-order exchange splitting of a detuned double quantum dot

Two electrons occupy a double quantum dot described by the two-site Hubbard model. Here ts is the tunnel coupling (the hopping matrix element is −ts), Us is the charging energy of either dot, es is the detuning (left site energy minus right site energy), and ds is a static offset added to the detuning. All four are taken positive, and ts and Us do not depend on the detuning.

For es < Us, the exchange splitting J, the triplet energy minus the lowest singlet energy, satisfies J = 2ts²/(Us − es + J) + 2ts²/(Us + es + J). Setting J = 0 in the denominators gives J₂, the splitting to second order in ts. Its two terms come from the singlets with both electrons in the right dot and both in the left dot, respectively. This expression is the premise; the theorems are algebraic identities for it.
-/

open Real

namespace SecondOrderExchangeSplittingOfA

/-- The contributions 2ts²/(Us − es) and 2ts²/(Us + es) of the two doubly occupied singlets to the second-order exchange splitting add up to 4ts²·Us/(Us² − es²), provided the denominators are nonzero. -/
theorem second_order_exchange_closed_form (ts Us es : ℝ) (hts : 0 < ts) (hUs : 0 < Us) (hes : 0 < es) (hne : Us - es ≠ 0)
    (hne1 : Us ^ 2 - es ^ 2 ≠ 0) :
    2 * ts ^ 2 / (Us - es) + 2 * ts ^ 2 / (Us + es) = 4 * ts ^ 2 * Us / (Us ^ 2 - es ^ 2) := by
  field_simp
  ring

/-- Shifting the detuning from es to es + ds changes the second-order splitting J₂ = 4ts²·Us/(Us² − es²) by the fraction (2·es·ds + ds²)/(Us² − (es + ds)²), provided the denominators are nonzero. This fraction is independent of the tunnel coupling ts. -/
theorem fractional_change_of_second_order_exchange_under_detuning_offset (ts Us es ds : ℝ) (hts : 0 < ts) (hUs : 0 < Us) (hes : 0 < es) (hds : 0 < ds)
    (hne : 4 * ts ^ 2 * Us / (Us ^ 2 - es ^ 2) ≠ 0) (hne1 : Us ^ 2 - (es + ds) ^ 2 ≠ 0)
    (hne2 : Us ^ 2 - es ^ 2 ≠ 0) :
    4 * ts ^ 2 * Us / (Us ^ 2 - (es + ds) ^ 2) / (4 * ts ^ 2 * Us / (Us ^ 2 - es ^ 2)) - 1 = (2 * es * ds + ds ^ 2) / (Us ^ 2 - (es + ds) ^ 2) := by
  field_simp
  ring

end SecondOrderExchangeSplittingOfA
